import Mathlib

/-!
# Stationary time and Marcus exponent in the classical limit of golden-rule electron transfer

An electron passes from a donor to an acceptor state, both coupled to one harmonic mode with the same curvature in the two states. The mode starts in thermal equilibrium on the donor surface. To second order in the electronic coupling, the rate is a time integral of a correlation function exp φ, estimated by steepest descent at the imaginary time τ where φ is stationary. The classical (high-temperature) form of the exponent is taken as given:

φ = −(λ − ε)τ/ħ + λτ²/(βħ²).

In the theorems, bx is the inverse temperature β = 1/(k_B T), lx is the reorganisation energy λ, and ex is the driving force ε, positive for downhill transfer. All three are assumed positive. The variable tx is τ/ħ, the imaginary time divided by ħ, and the derivative is taken with respect to tx.
-/

open Real

namespace StationaryTimeAndMarcusExponentIn

/-- The derivative of the classical exponent φ with respect to τ/ħ vanishes at τ/ħ = β(λ − ε)/(2λ). This is written as the derivative plus 1 being equal to 1. -/
theorem classical_exponent_stationary_time (bx lx ex : ℝ) (hbx : 0 < bx) (hlx : 0 < lx) (hex : 0 < ex) :
    deriv (fun tx ↦ (-(lx - ex)) * tx + lx * tx ^ 2 / bx) (bx * (lx - ex) / (2 * lx)) + 1 = 1 := by
  have hder : HasDerivAt (fun tx ↦ (-(lx - ex)) * tx + lx * tx ^ 2 / bx) _ (bx * (lx - ex) / (2 * lx)) :=
    ((hasDerivAt_id' _).const_mul (-(lx - ex))).fun_add ((((hasDerivAt_id' _).fun_pow 2).const_mul lx).div_const bx)
  rw [hder.deriv]
  grind

/-- At τ/ħ = β(λ − ε)/(2λ), the classical exponent φ equals the Marcus exponent −β(λ − ε)²/(4λ). -/
theorem classical_exponent_at_stationary_time_eq_marcus_exponent (bx lx ex : ℝ) (hbx : 0 < bx) (hlx : 0 < lx) (hex : 0 < ex) :
    (-(lx - ex)) * (bx * (lx - ex) / (2 * lx)) + lx * (bx * (lx - ex) / (2 * lx)) ^ 2 / bx = (-bx) * (lx - ex) ^ 2 / (4 * lx) := by
  field_simp
  ring

end StationaryTimeAndMarcusExponentIn
